import Mathlib

/-!
# Buffer capacity of a fluoride bath with bifluoride

An ideal solution at fixed volume and temperature holds a fixed total amount of fluoride, distributed over species in mass-action equilibrium. Species i has concentration ci (divided by 1 mol/L) and contains pi protons and ni fluorides. The buffer capacity, the strong base needed per unit of pH, is ln 10 · ([H⁺] + [OH⁻] + F). Here F = Spp − Spn²/Snn is the fluoride term, and Spp, Spn and Snn are the sums of pi²·ci, pi·ni·ci and ni²·ci over the fluoride species.

In the first theorem the three species are general. In the others c1, c2 and c3 are the concentrations of HF, F⁻ and HF₂⁻, and d4 is that of the neutral dimer H₂F₂.
-/

open Real

namespace BufferCapacityOfAFluorideBath

/-- For three species that each contain both protons and fluoride, Spp·Snn − Spn² equals a sum over pairs of species. Each pair contributes the product of its two concentrations times (pi·nj − pj·ni)². -/
theorem proton_fluoride_sums_eq_pair_sum (c1 c2 c3 p1 p2 p3 n1 n2 n3 : ℝ) (hc1 : 0 < c1) (hc2 : 0 < c2) (hc3 : 0 < c3)
    (hp1 : 0 < p1) (hp2 : 0 < p2) (hp3 : 0 < p3) (hn1 : 0 < n1) (hn2 : 0 < n2) (hn3 : 0 < n3) :
    (p1 ^ 2 * c1 + p2 ^ 2 * c2 + p3 ^ 2 * c3) * (n1 ^ 2 * c1 + n2 ^ 2 * c2 + n3 ^ 2 * c3) - (p1 * n1 * c1 + p2 * n2 * c2 + p3 * n3 * c3) ^ 2 = c1 * c2 * (p1 * n2 - p2 * n1) ^ 2 + c1 * c3 * (p1 * n3 - p3 * n1) ^ 2 + c2 * c3 * (p2 * n3 - p3 * n2) ^ 2 := by
  ring

/-- For HF, F⁻ and HF₂⁻, the fluoride term Spp − Spn²/Snn equals the sum of the three pairwise products of concentrations divided by c1 + c2 + 4·c3. -/
theorem fluoride_term_of_hf_fluoride_bifluoride (c1 c2 c3 : ℝ) (hc1 : 0 < c1) (hc2 : 0 < c2) (hc3 : 0 < c3) :
    c1 + c3 - (c1 + 2 * c3) ^ 2 / (c1 + c2 + 4 * c3) = (c1 * c2 + c1 * c3 + c2 * c3) / (c1 + c2 + 4 * c3) := by
  field_simp
  ring

/-- With H₂F₂ as a fourth species, the numerator of the fluoride term also contains 4·c2·d4 and 4·c3·d4, and the denominator also contains 4·d4. There is no product of the HF and H₂F₂ concentrations. -/
theorem fluoride_term_with_neutral_dimer (c1 c2 c3 d4 : ℝ) (hc1 : 0 < c1) (hc2 : 0 < c2) (hc3 : 0 < c3) (hd4 : 0 < d4) :
    c1 + c3 + 4 * d4 - (c1 + 2 * c3 + 4 * d4) ^ 2 / (c1 + c2 + 4 * c3 + 4 * d4) = (c1 * c2 + c1 * c3 + c2 * c3 + 4 * c2 * d4 + 4 * c3 * d4) / (c1 + c2 + 4 * c3 + 4 * d4) := by
  field_simp
  ring

end BufferCapacityOfAFluorideBath
